import Mathlib

/-!
# Barrier for a hole hop between two equivalent sites

A hole hops between two equivalent cation sites of a model oxide. Its two diabatic states have energies L(1 + x)²/4 and L(1 − x)²/4 along the coordinate x, with minima at x = −1 and x = +1, and are coupled by a constant transfer integral J > 0, the off-diagonal element of the Hamiltonian. L is the reorganisation energy, that is, the energy of either diabat at the other's minimum. d is the splitting of the two adiabatic levels at the midpoint x = 0, so that J = d/2. For 2J < L the lower adiabatic level has its barrier top at the midpoint, with energy L/4 − J, and two minima with energy −J²/L. These energies are taken as given.
-/

open Real

namespace BarrierForAHoleHopBetween

/-- The barrier, written as the midpoint energy L/4 − J minus the energy −J²/L of the minima, equals (L − 2J)²/(4L). -/
theorem hop_barrier_eq_square_over_four_reorganisation_energy (L J : ℝ) (hL : 0 < L) (hJ : 0 < J) :
    L / 4 - J + J ^ 2 / L = (L - 2 * J) ^ 2 / (4 * L) := by
  field_simp
  ring

/-- The barrier expression (L − 2J)²/(4L) at the correct J = d/2, minus its value at the mistaken J = d, equals d/2 − 3d²/(4L). -/
theorem barrier_difference_half_splitting_vs_full_splitting (L d : ℝ) (hL : 0 < L) (hd : 0 < d) :
    (L - d) ^ 2 / (4 * L) - (L - 2 * d) ^ 2 / (4 * L) = d / 2 - 3 * d ^ 2 / (4 * L) := by
  field_simp
  ring

end BarrierForAHoleHopBetween
